import Mathlib

/-!
# Shape of a damped absorption line in the complex polarisation propagator

Randomly oriented molecules absorb a weak field of angular frequency w (atomic units, dipole approximation). Damped linear response is taken to give, for one line, the polarisability α = f/(wn² − (w + iy)²), where wn is the excitation frequency, f the oscillator strength and y the damping γ. The cross section is σ = 4πw Im α/c, with c the speed of light. Write Ω = √(wn² + y²) for the peak frequency, σ₀ = 2πf/(cy) for the peak height and ξ = (w² − Ω²)/(2yw).

In the two theorems containing s, s = (w − Ω)/y is the detuning in units of the damping and t = y/Ω, so w/Ω = 1 + st. In the small-damping theorem t stands for y², and in the large-damping theorem for wn². The quantities w, wn, y, f and s are assumed positive.
-/

open Real

namespace ShapeOfADampedAbsorptionLine

/-- The resonant and antiresonant terms of Im α combine to give cσ = 8πf·y·w²/[(w² − Ω²)² + 4y²w²] for one line. -/
theorem cross_section_as_single_fraction (w wn y f : ℝ) (hw : 0 < w) (hwn : 0 < wn) (hy : 0 < y) (hf : 0 < f)
    (hne : (wn - w) ^ 2 + y ^ 2 ≠ 0)
    (hne1 : (w ^ 2 - wn ^ 2 - y ^ 2) ^ 2 + 4 * y ^ 2 * w ^ 2 ≠ 0) :
    4 * π * w * (f / (2 * wn)) * (y / ((wn - w) ^ 2 + y ^ 2) - y / ((wn + w) ^ 2 + y ^ 2)) = 8 * π * f * y * w ^ 2 / ((w ^ 2 - wn ^ 2 - y ^ 2) ^ 2 + 4 * y ^ 2 * w ^ 2) := by
  field_simp
  ring

/-- The cross section of one line satisfies cσ = (2πf/y)/(1 + ξ²), that is, σ = σ₀/(1 + ξ²). -/
theorem cross_section_is_lorentzian_in_xi (w wn y f : ℝ) (hw : 0 < w) (hwn : 0 < wn) (hy : 0 < y) (hf : 0 < f)
    (hne : (w ^ 2 - wn ^ 2 - y ^ 2) ^ 2 + 4 * y ^ 2 * w ^ 2 ≠ 0)
    (hne1 : 1 + ((w ^ 2 - wn ^ 2 - y ^ 2) / (2 * y * w)) ^ 2 ≠ 0) :
    8 * π * f * y * w ^ 2 / ((w ^ 2 - wn ^ 2 - y ^ 2) ^ 2 + 4 * y ^ 2 * w ^ 2) = 2 * π * f / y / (1 + ((w ^ 2 - wn ^ 2 - y ^ 2) / (2 * y * w)) ^ 2) := by
  field_simp
  ring

/-- For positive scaled detuning s and positive t = y/Ω, the variable ξ = ((1 + st)² − 1)/(2t(1 + st)) equals s(2 + st)/(2(1 + st)). -/
theorem xi_in_terms_of_scaled_detuning (s t : ℝ) (hs : 0 < s) (ht : 0 < t) :
    ((1 + s * t) ^ 2 - 1) / (2 * t * (1 + s * t)) = s * (2 + s * t) / (2 * (1 + s * t)) := by
  field_simp
  ring

/-- At fixed scaled detuning s > 0, on the high-energy side of the peak, the derivative of the line shape σ/σ₀ = 1/(1 + ξ²) with respect to t = y/Ω at t = 0 is s³/(1 + s²)². -/
theorem first_order_line_asymmetry (s : ℝ) (hs : 0 < s) (hne : 1 + (s * (2 + s * 0) / (2 * (1 + s * 0))) ^ 2 ≠ 0)
    (hne1 : 2 * (1 + s * 0) ≠ 0) :
    deriv (fun t ↦ 1 / (1 + (s * (2 + s * t) / (2 * (1 + s * t))) ^ 2)) 0 = s ^ 3 / (1 + s ^ 2) ^ 2 := by
  have hder : HasDerivAt (fun t ↦ 1 / (1 + (s * (2 + s * t) / (2 * (1 + s * t))) ^ 2)) _ 0 :=
    (hasDerivAt_const _ 1).fun_div (((((((hasDerivAt_id' _).const_mul s).const_add 2).const_mul s).fun_div ((((hasDerivAt_id' _).const_mul s).const_add 1).const_mul 2) (by positivity)).fun_pow 2).const_add 1) (by positivity)
  rw [hder.deriv]
  ring

/-- For w ≠ wn, the ratio of σ to its small-damping form 8πf·y·w²/[c(wn² − w²)²] has derivative −2(wn² + w²)/(wn² − w²)² with respect to t = y² at t = 0. -/
theorem small_damping_correction_coefficient (w wn : ℝ) (hw : 0 < w) (hwn : 0 < wn)
    (hne : (w ^ 2 - wn ^ 2 - 0) ^ 2 + 4 * 0 * w ^ 2 ≠ 0) (hne1 : (wn ^ 2 - w ^ 2) ^ 2 ≠ 0) :
    deriv (fun t ↦ (wn ^ 2 - w ^ 2) ^ 2 / ((w ^ 2 - wn ^ 2 - t) ^ 2 + 4 * t * w ^ 2)) 0 = (-2) * (wn ^ 2 + w ^ 2) / (wn ^ 2 - w ^ 2) ^ 2 := by
  have hder : HasDerivAt (fun t ↦ (wn ^ 2 - w ^ 2) ^ 2 / ((w ^ 2 - wn ^ 2 - t) ^ 2 + 4 * t * w ^ 2)) _ 0 :=
    (hasDerivAt_const _ ((wn ^ 2 - w ^ 2) ^ 2)).fun_div ((((hasDerivAt_id' _).const_sub (w ^ 2 - wn ^ 2)).fun_pow 2).fun_add (((hasDerivAt_id' _).const_mul 4).mul_const (w ^ 2))) (by positivity)
  rw [hder.deriv]
  grind

/-- At fixed w and y, the ratio of σ to its large-damping form 8πf·y·w²/[c(y² + w²)²] has derivative −2(y² − w²)/(y² + w²)² with respect to t = wn² at t = 0. -/
theorem large_damping_correction_coefficient (w y : ℝ) (hw : 0 < w) (hy : 0 < y)
    (hne : (w ^ 2 - 0 - y ^ 2) ^ 2 + 4 * y ^ 2 * w ^ 2 ≠ 0) :
    deriv (fun t ↦ (y ^ 2 + w ^ 2) ^ 2 / ((w ^ 2 - t - y ^ 2) ^ 2 + 4 * y ^ 2 * w ^ 2)) 0 = (-2) * (y ^ 2 - w ^ 2) / (y ^ 2 + w ^ 2) ^ 2 := by
  have hder : HasDerivAt (fun t ↦ (y ^ 2 + w ^ 2) ^ 2 / ((w ^ 2 - t - y ^ 2) ^ 2 + 4 * y ^ 2 * w ^ 2)) _ 0 :=
    (hasDerivAt_const _ ((y ^ 2 + w ^ 2) ^ 2)).fun_div (((((hasDerivAt_id' _).const_sub (w ^ 2)).sub_const (y ^ 2)).fun_pow 2).add_const (4 * y ^ 2 * w ^ 2)) (by positivity)
  rw [hder.deriv]
  field_simp
  ring

end ShapeOfADampedAbsorptionLine
